import Mathlib

/-!
# Response of a latch storage node to rectangular and decaying current pulses

A flip-flop storage node is modelled as a capacitance c0 held at the voltage −v0 through a constant conductance g0. It flips once its voltage passes zero. Its voltage rise u above −v0, under an injected current I(t) at time t, obeys c0·du/dt + g0·u = I(t) with u(0) = 0, so the flip threshold is u = v0. The recovery time is τ0 = c0/g0.

For a rectangular pulse of constant current i0, the rise during the pulse is ur = (i0/g0)[1 − exp(−g0·t/c0)], and x is the pulse width divided by τ0.

For a decaying pulse I(t) = (q0/τ)·exp(−t/τ), q0 is the total charge and r = τ/τ0 ≠ 1, so that τ = r·c0/g0. The rise is then (q0/c0)[exp(−t/τ0) − exp(−t/τ)]/(1 − r).
-/

open Real

namespace ResponseOfALatchStorageNode

/-- For t > 0, the rise ur = (i0/g0)[1 − exp(−g0·t/c0)] satisfies the node equation c0·d(ur)/dt + g0·ur = i0 for the constant current i0. -/
theorem rectangular_response_solves_node_equation (t c0 g0 i0 ur : ℝ) (ht : 0 < t) (hc0 : 0 < c0) (hg0 : 0 < g0) (hi0 : 0 < i0)
    (eur : ur = i0 / g0 * (1 - exp ((-g0) * t / c0))) :
    c0 * deriv (fun t ↦ i0 / g0 * (1 - exp ((-g0) * t / c0))) t + g0 * ur = i0 := by
  subst eur
  have hder : HasDerivAt (fun t ↦ i0 / g0 * (1 - exp ((-g0) * t / c0))) _ t :=
    ((((hasDerivAt_id' _).const_mul (-g0)).div_const c0).exp.const_sub 1).const_mul (i0 / g0)
  rw [hder.deriv]
  field_simp
  ring

/-- The voltage rise for a constant current is zero at t = 0. -/
theorem rectangular_response_starts_at_zero (c0 g0 i0 : ℝ) (hc0 : 0 < c0) (hg0 : 0 < g0) (hi0 : 0 < i0) :
    i0 / g0 * (1 - exp ((-g0) * 0 / c0)) = 0 := by
  norm_num

/-- With the constant current g0·v0/[1 − exp(−x)], the voltage rise equals the threshold v0 at the end of the pulse, t = x·c0/g0. -/
theorem rectangular_threshold_current_reaches_v0_at_pulse_end (x c0 g0 v0 : ℝ) (hx : 0 < x) (hc0 : 0 < c0) (hg0 : 0 < g0) (hv0 : 0 < v0)
    (hne : 1 - exp (-x) ≠ 0) :
    g0 * v0 / (1 - exp (-x)) / g0 * (1 - exp ((-g0) * (x * c0 / g0) / c0)) = v0 := by
  field_simp

/-- For r ≠ 1, the expression for the voltage rise under an exponentially decaying current is zero at t = 0. -/
theorem decaying_pulse_response_starts_at_zero (c0 g0 q0 r : ℝ) (hc0 : 0 < c0) (hg0 : 0 < g0) (hq0 : 0 < q0) (hr : 0 < r)
    (hne : 1 - r ≠ 0) :
    q0 / c0 * (exp ((-g0) * 0 / c0) - exp ((-0) / (r * c0 / g0))) / (1 - r) = 0 := by
  ring

end ResponseOfALatchStorageNode
